import Mathlib

/-!
# A hydrogen-like 2p orbital: current term and radial probability density

One electron occupies the p orbital ψ₊ = √(3/(8π)) R sin θ exp(iφ), in Hartree atomic units. Its normalised radial function is R = C r exp(−ζr), with C = √(4ζ⁵/3). With b = 3R²/(8π), the density is ρ = b sin²θ and the paramagnetic current density j_p is azimuthal, of magnitude b sin θ/r; these expressions are taken as premises. Subtracting the current term |j_p|²/(2ρ) from the kinetic energy density makes it gauge invariant.

In the theorems, z is the exponent ζ > 0, r is the distance from the nucleus and x is cos θ. Cn is C, Rp is R, bp is b and jsq is |j_p|². The squared modulus of the angular part of ψ₊ is w1 = (3/(8π)) sin²θ, and nOne = R²·w1 is the density ρ.
-/

open Real

namespace AHydrogenLikePOrbitalCurrent

/-- For one electron in ψ₊, at r > 0 and wherever the density is nonzero, the current term |j_p|²/(2ρ) equals b/(2r²), which does not depend on the angle θ. -/
theorem current_term_of_p_plus_orbital (x r z Cn Rp bp jsq w1 nOne : ℝ) (hr : 0 < r) (hz : 0 < z) (hne : 2 * nOne ≠ 0)
    (eCn : Cn = √(4 * z ^ 5 / 3)) (eRp : Rp = Cn * r * exp ((-z) * r))
    (ebp : bp = 3 * Rp ^ 2 / (8 * π)) (ejsq : jsq = bp ^ 2 * (1 - x ^ 2) / r ^ 2)
    (ew1 : w1 = 3 / (8 * π) * (1 - x ^ 2)) (enOne : nOne = Rp ^ 2 * w1) :
    jsq / (2 * nOne) = bp / (2 * r ^ 2) := by
  subst enOne ew1 ejsq ebp eRp eCn
  grind

/-- The derivative with respect to r of the radial probability density r²R² vanishes at r = 2/ζ. -/
theorem radial_probability_density_stationary_at_two_over_zeta (z : ℝ) (hz : 0 < z) :
    deriv (fun r ↦ r ^ 2 * (√(4 * z ^ 5 / 3) * r * exp ((-z) * r)) ^ 2) (2 / z) + 1 = 1 := by
  have hder : HasDerivAt (fun r ↦ r ^ 2 * (√(4 * z ^ 5 / 3) * r * exp ((-z) * r)) ^ 2) _ (2 / z) :=
    ((hasDerivAt_id' _).fun_pow 2).fun_mul ((((hasDerivAt_id' _).const_mul (√(4 * z ^ 5 / 3))).fun_mul ((hasDerivAt_id' _).const_mul (-z)).exp).fun_pow 2)
  rw [hder.deriv]
  field_simp
  ring

end AHydrogenLikePOrbitalCurrent
